import Mathlib

/-!
# Resonant tunnelling through a double barrier: dephasing probe and transverse states

A double barrier encloses a well with one resonant level, coupled to emitter, collector and a fictitious dephasing probe with constant widths gL, gR and gp (full widths at half maximum). The probe returns every electron it takes in at the same energy, with random phase. d is the energy of motion along the current minus the level energy, taken positive, and D = d² + (gL + gR + gp)²/4. The transmission between two different contacts is taken as the product of their widths divided by D. Transverse motion is parabolic with mass m. The emitter is at zero temperature and no electrons return from the collector. u is the emitter Fermi energy minus the energy of motion along the current, and hb is the reduced Planck constant ħ.
-/

open Real

namespace ResonantTunnellingThroughADoubleBarrier

/-- The direct transmission from emitter to collector plus the part passing through the probe equals gL·gR/(gL + gR) times the total width gL + gR + gp, divided by D. -/
theorem total_transmission_with_dephasing_probe (gL gR gp d D : ℝ) (hgL : 0 < gL) (hgR : 0 < gR) (hgp : 0 < gp) (hd : 0 < d)
    (eD : D = d ^ 2 + (gL + gR + gp) ^ 2 / 4) :
    gL * gR / D + gL * gp / D * (gp * gR / D) / (gL * gp / D + gp * gR / D) = gL * gR / (gL + gR) * (gL + gR + gp) / D := by
  subst eD
  field_simp

/-- The factor 2/(2πħ), for two spins and one channel, times the number m·u/(2πħ²) of occupied transverse states per area, spin and valley equals m·u/(2π²ħ³). This is the factor that multiplies the transmission in the electron flow per area, energy and valley. -/
theorem current_weight_from_transverse_states (m u hb : ℝ) (hm : 0 < m) (hu : 0 < u) (hhb : 0 < hb) :
    2 / (2 * π * hb) * m * u / (2 * π * hb ^ 2) = m * u / (2 * π ^ 2 * hb ^ 3) := by
  ring

end ResonantTunnellingThroughADoubleBarrier
